import Mathlib

/-!
# Drain current of a PEDOT:PSS electrochemical transistor

A depletion-mode electrochemical transistor has a PEDOT:PSS channel of width W, thickness d, length L, constant hole mobility μ and volumetric capacitance C*. In the steady state the hole density is C*(u+V)/q until the holes are used up, and the current density is −μC*(u+V)∇V. Here q is the elementary charge and V the holes' electrochemical potential divided by q, zero at the source.

In the theorems, vt is the threshold voltage, vg the gate voltage, u = vt−vg, w the drain voltage (negative in operation), and b = u+w the value of u+V at the drain.

With K = WdμC*/L, the model gives the drain current K(u+w/2)w for −u<w<0 and the saturated current −Ku²/2 beyond. Below saturation, the length average of u+V is (2/3)(u²+ub+b²)/(u+b). The theorems are algebra and calculus steps on these expressions.
-/

open Real

namespace DrainCurrentOfAPedotPss

/-- The drain current below saturation divided by K, (u + w/2)w, equals −(u² − (u + w)²)/2. Here u and u + w are the values of u + V at the source and at the drain. -/
theorem drain_current_as_difference_of_squares (u w : ℝ) (hu : 0 < u) :
    (u + w / 2) * w = (-(u ^ 2 - (u + w) ^ 2)) / 2 := by
  ring

/-- For positive end values u and b, the expression (2/3)(u² + ub + b²)/(u + b) for the length average of u + V equals the midpoint (u + b)/2 plus (u − b)²/(6(u + b)). -/
theorem length_average_eq_midpoint_plus_correction (u b : ℝ) (hu : 0 < u) (hb : 0 < b) :
    2 / 3 * (u ^ 2 + u * b + b ^ 2) / (u + b) = (u + b) / 2 + (u - b) ^ 2 / (6 * (u + b)) := by
  field_simp
  ring

/-- At the drain voltage w = −u, the expression (u + w/2)w for the drain current divided by K takes the saturated value −u²/2. -/
theorem drain_current_at_saturation_onset (u : ℝ) (hu : 0 < u) :
    (u + (-u) / 2) * (-u) = (-u ^ 2) / 2 := by
  ring

/-- At fixed drain voltage w, the derivative of (vt − vg + w/2)w, the drain current below saturation divided by K, with respect to the gate voltage vg is −w. -/
theorem transconductance_below_saturation (vt vg w : ℝ) (hvt : 0 < vt) (hvg : 0 < vg) :
    deriv (fun vg ↦ (vt - vg + w / 2) * w) vg = -w := by
  have hder : HasDerivAt (fun vg ↦ (vt - vg + w / 2) * w) _ vg :=
    (((hasDerivAt_id' _).const_sub vt).add_const (w / 2)).mul_const w
  rw [hder.deriv]
  ring

/-- The derivative of −(vt − vg)²/2, the saturated drain current divided by K, with respect to the gate voltage vg is vt − vg. -/
theorem transconductance_in_saturation (vt vg : ℝ) (hvt : 0 < vt) (hvg : 0 < vg) :
    deriv (fun vg ↦ (-(vt - vg) ^ 2) / 2) vg = vt - vg := by
  have hder : HasDerivAt (fun vg ↦ (-(vt - vg) ^ 2) / 2) _ vg :=
    (((hasDerivAt_id' _).const_sub vt).fun_pow 2).fun_neg.div_const 2
  rw [hder.deriv]
  ring

end DrainCurrentOfAPedotPss
